import Mathlib

/-!
# Plastic zone and median crack under a grinding grit

A diamond grit indents an isotropic elastic wafer (Young's modulus Ey, Poisson's ratio nq), leaving a plastic zone of radius bq under uniform pressure pq. The wafer and its mirror image form one infinite body, so the zone is a sphere. Outside it, at distance r from its centre, the radial stress is −pq·bq³/r³ and the hoop stress is pq·bq³/(2r³). The bulk modulus is B = Ey/(3(1−2nq)) and the shear modulus is μ = Ey/(2(1+nq)).

The zone wedges open a disc-shaped median crack of radius cq, its depth in the wafer. With the opening load replaced by a central point force Fq, the stress intensity factor is K = Fq/(π·cq)^(3/2) and the energy release rate is (1−nq²)K²/Ey. With the load distributed instead, the equilibrium crack has the local exponent d(ln cq)/d(ln bq) = (4x²−6)/(3x²−5), where x = cq/bq. These formulas are taken as given.
-/

open Real

namespace PlasticZoneAndMedianCrackUnder

/-- The radial stress σ_r = −pq·bq³/r³ and the hoop stress σ_θ = pq·bq³/(2r³) satisfy the equilibrium equation dσ_r/dr = 2(σ_θ − σ_r)/r. -/
theorem zone_stresses_satisfy_radial_equilibrium (r bq pq : ℝ) (hr : 0 < r) (hbq : 0 < bq) (hpq : 0 < pq) :
    deriv (fun r ↦ (-pq) * bq ^ 3 / r ^ 3) r = 2 * (pq * bq ^ 3 / (2 * r ^ 3) + pq * bq ^ 3 / r ^ 3) / r := by
  have hder : HasDerivAt (fun r ↦ (-pq) * bq ^ 3 / r ^ 3) _ r :=
    (hasDerivAt_const _ ((-pq) * bq ^ 3)).fun_div ((hasDerivAt_id' _).fun_pow 3) (by positivity)
  rw [hder.deriv]
  field_simp
  ring

/-- The compressibility 1/B of the zone and the volume compliance 3/(4μ) of the surrounding solid, both written in terms of Ey and nq, add up to 9(1−nq)/(2Ey). -/
theorem sum_of_zone_and_surrounding_compliances (Ey nq : ℝ) (hEy : 0 < Ey) (hnq : 0 < nq) :
    3 * (1 - 2 * nq) / Ey + 3 * 2 * (1 + nq) / (4 * Ey) = 9 * (1 - nq) / (2 * Ey) := by
  ring

/-- Minus the derivative of the mechanical energy 2(1−nq²)Fq²/(π²·Ey·cq) with respect to the crack radius cq equals the length 2π·cq of the crack front times the point-force energy release rate (1−nq²)Fq²/((π·cq)³·Ey). -/
theorem mechanical_energy_decrease_eq_front_length_mul_release_rate (cq Ey nq Fq : ℝ) (hcq : 0 < cq) (hEy : 0 < Ey) (hnq : 0 < nq) (hFq : 0 < Fq) :
    -deriv (fun cq ↦ 2 * (1 - nq ^ 2) * Fq ^ 2 / (π ^ 2 * Ey * cq)) cq = 2 * π * cq * (1 - nq ^ 2) * Fq ^ 2 / ((π * cq) ^ 3 * Ey) := by
  have hder : HasDerivAt (fun cq ↦ 2 * (1 - nq ^ 2) * Fq ^ 2 / (π ^ 2 * Ey * cq)) _ cq :=
    (hasDerivAt_const _ (2 * (1 - nq ^ 2) * Fq ^ 2)).fun_div ((hasDerivAt_id' _).const_mul (π ^ 2 * Ey)) (by positivity)
  rw [hder.deriv]
  field_simp
  ring

/-- For x > 0 with 3x² ≠ 5, the expression (4x²−6)/(3x²−5) for the local exponent under the distributed load equals 4/3 plus the correction 2/(3(3x²−5)). -/
theorem local_exponent_eq_four_thirds_plus_correction (x : ℝ) (hx : 0 < x) (hne : 3 * x ^ 2 - 5 ≠ 0) (hne1 : 3 * (3 * x ^ 2 - 5) ≠ 0) :
    (4 * x ^ 2 - 6) / (3 * x ^ 2 - 5) = 4 / 3 + 2 / (3 * (3 * x ^ 2 - 5)) := by
  grind

end PlasticZoneAndMedianCrackUnder
